import Mathlib

/-!
# Curvature enhancement of the tunnel field: derivatives for the thin-dielectric bound and the crossover

A channel of radius R is surrounded by a uniform, charge-free dielectric of thickness t and then by a gate. It is modelled as an infinitely long coaxial cylinder with equipotential interfaces. By Gauss's law, the field in the dielectric at the channel exceeds the planar field (voltage divided by t) by the factor F = x/ln(1 + x). Here x = t/R > 0, the only variable of the theorems; log is the natural logarithm.

The leading forms of F are 1 + x/2 for small x and x/ln x for large x. The bound F < 1 + x/2 is equivalent to ln(1 + x) − 2x/(2 + x) > 0. The crossover to strong curvature is defined by equating the two leading forms for x > 1, that is, by ln x − 2x/(2 + x) = 0. The theorems give the derivatives of these two comparison functions with respect to x.
-/

open Real

namespace CurvatureEnhancementOfTheTunnelField

/-- For a thickness ratio x > 0, the function ln(1 + x) − 2x/(2 + x), which compares the enhancement factor F with 1 + x/2, has derivative x²/[(1 + x)(2 + x)²] with respect to x. -/
theorem deriv_thin_dielectric_bound_function (x : ℝ) (hx : 0 < x) :
    deriv (fun x ↦ log (1 + x) - 2 * x / (2 + x)) x = x ^ 2 / ((1 + x) * (2 + x) ^ 2) := by
  have hder : HasDerivAt (fun x ↦ log (1 + x) - 2 * x / (2 + x)) _ x :=
    (((hasDerivAt_id' _).const_add 1).log (by positivity)).fun_sub (((hasDerivAt_id' _).const_mul 2).fun_div ((hasDerivAt_id' _).const_add 2) (by positivity))
  rw [hder.deriv]
  field_simp
  ring

/-- For a thickness ratio x > 0, the function ln x − 2x/(2 + x), whose zero defines the crossover to strong curvature, has derivative (x² + 4)/[x(x + 2)²] with respect to x. -/
theorem deriv_curvature_crossover_function (x : ℝ) (hx : 0 < x) :
    deriv (fun x ↦ log x - 2 * x / (2 + x)) x = (x ^ 2 + 4) / (x * (x + 2) ^ 2) := by
  have hder : HasDerivAt (fun x ↦ log x - 2 * x / (2 + x)) _ x :=
    ((hasDerivAt_id' _).log (by positivity)).fun_sub (((hasDerivAt_id' _).const_mul 2).fun_div ((hasDerivAt_id' _).const_add 2) (by positivity))
  rw [hder.deriv]
  field_simp
  ring

end CurvatureEnhancementOfTheTunnelField
